import Mathlib

/-!
# Electron yield and variance in a single-carrier avalanche

One electron enters a high-field region at position 0 and drifts towards growing x. Only electrons ionise, locally and independently of each other, in a static field; none are lost or come from another source. The number of electrons crossing a plane then has a geometric distribution. For mean gain M its generating function is z/(M − (M − 1)z), with z the variable of that function.

M1 and M2 are the mean gains of the first and second sections of a region cut in two. For the variance, the ionisation coefficient at distance x from the entrance is taken as a + 2bx: a is its value at the entrance and b is half its slope. Its integral from 0 to x is prof = ax + bx². The mean electron count at x is exp(prof), and the variance of the count is exp(2·prof) − exp(prof).
-/

open Real

namespace ElectronYieldAndVarianceInA

/-- Inserting the generating function of the second section into that of the first gives the generating function of a geometric yield with mean gain M1·M2. -/
theorem generating_function_of_two_sections_has_product_gain (z M1 M2 : ℝ) (hz : 0 < z) (hM1 : 0 < M1) (hM2 : 0 < M2)
    (hne : M1 - (M1 - 1) * (z / (M2 - (M2 - 1) * z)) ≠ 0) (hne1 : M2 - (M2 - 1) * z ≠ 0)
    (hne2 : M1 * M2 - (M1 * M2 - 1) * z ≠ 0) :
    z / (M2 - (M2 - 1) * z) / (M1 - (M1 - 1) * (z / (M2 - (M2 - 1) * z))) = z / (M1 * M2 - (M1 * M2 - 1) * z) := by
  grind

/-- The derivative of the electron-count variance with respect to position equals the local ionisation coefficient times the sum of twice the variance and the mean count. The ionisation coefficient here rises linearly with position. -/
theorem variance_growth_for_linear_ionisation_coefficient (x a b prof : ℝ) (hx : 0 < x) (ha : 0 < a) (hb : 0 < b)
    (eprof : prof = a * x + b * x ^ 2) :
    deriv (fun x ↦ exp (2 * (a * x + b * x ^ 2)) - exp (a * x + b * x ^ 2)) x = (a + 2 * b * x) * (2 * (exp (2 * prof) - exp prof) + exp prof) := by
  subst eprof
  have hder : HasDerivAt (fun x ↦ exp (2 * (a * x + b * x ^ 2)) - exp (a * x + b * x ^ 2)) _ x :=
    ((((hasDerivAt_id' _).const_mul a).fun_add (((hasDerivAt_id' _).fun_pow 2).const_mul b)).const_mul 2).exp.fun_sub (((hasDerivAt_id' _).const_mul a).fun_add (((hasDerivAt_id' _).fun_pow 2).const_mul b)).exp
  rw [hder.deriv]
  ring

end ElectronYieldAndVarianceInA
